import Mathlib

/-!
# Electron energy distribution between successive excitation quanta

Electrons in a uniform, field-free gas excite and de-excite two-level molecules, gaining or losing the level spacing u. The level populations are fixed and the electron velocities isotropic. Weak elastic collisions with molecules at rest, with a constant momentum-transfer cross section equal for both levels, drain energy slowly.

The symbol r is the ratio of upper to lower level population, each divided by its statistical weight; physically 0 < r < 1. The variable s is the electron energy above the nearest multiple of u below it, divided by u, so one quantum runs from s = 0 to s = 1. To leading order in the electron-to-molecule mass ratio, the stationary electron density in velocity space within one quantum is proportional to 1/D(s), with D(s) = (s + r/(1 − r))² + r/(1 − r)². The derivative of log D with respect to s is then the logarithmic decay rate of this density per quantum.
-/

open Real

namespace ElectronEnergyDistributionBetweenSuccessiveExcitation

/-- The denominator D at the upper end of a quantum equals its value at the lower end divided by r. The density 1/D therefore changes by the factor r across one quantum. -/
theorem shape_denominator_at_upper_end_eq_lower_end_div_r (r : ℝ) (hr : 0 < r) (hne : 1 - r ≠ 0) (hne1 : (1 - r) ^ 2 ≠ 0) :
    (1 + r / (1 - r)) ^ 2 + r / (1 - r) ^ 2 = ((0 + r / (1 - r)) ^ 2 + r / (1 - r) ^ 2) / r := by
  field_simp
  ring

/-- At the lower end of a quantum, s = 0, the logarithmic decay rate of the density 1/D with respect to s is 2(1 − r)/(1 + r). -/
theorem log_decay_rate_at_lower_end_of_quantum (r : ℝ) (hr : 0 < r) (hne : 1 - r ≠ 0) (hne1 : (1 - r) ^ 2 ≠ 0) :
    deriv (fun s ↦ log ((s + r / (1 - r)) ^ 2 + r / (1 - r) ^ 2)) 0 = 2 * (1 - r) / (1 + r) := by
  have hder : HasDerivAt (fun s ↦ log ((s + r / (1 - r)) ^ 2 + r / (1 - r) ^ 2)) _ 0 :=
    ((((hasDerivAt_id' _).add_const (r / (1 - r))).fun_pow 2).add_const (r / (1 - r) ^ 2)).log (by positivity)
  rw [hder.deriv]
  grind

/-- At the upper end of a quantum, s = 1, the logarithmic decay rate of the density 1/D with respect to s is 2(1 − r)/(1 + r). -/
theorem log_decay_rate_at_upper_end_of_quantum (r : ℝ) (hr : 0 < r) (hne : 1 - r ≠ 0) (hne1 : (1 - r) ^ 2 ≠ 0) :
    deriv (fun s ↦ log ((s + r / (1 - r)) ^ 2 + r / (1 - r) ^ 2)) 1 = 2 * (1 - r) / (1 + r) := by
  have hder : HasDerivAt (fun s ↦ log ((s + r / (1 - r)) ^ 2 + r / (1 - r) ^ 2)) _ 1 :=
    ((((hasDerivAt_id' _).add_const (r / (1 - r))).fun_pow 2).add_const (r / (1 - r) ^ 2)).log (by positivity)
  rw [hder.deriv]
  grind

end ElectronEnergyDistributionBetweenSuccessiveExcitation
